import Mathlib

/-!
# Refractive index of a film of uniform potential for relativistic electrons

An electron of charge −e and rest mass m₀, accelerated from rest through a voltage U, crosses a film at normal incidence. The film is modelled as a uniform slab of thickness t and mean inner potential V₀ > 0, which raises the kinetic energy by eV₀.

The symbols are u = eU/(m₀c²) and w = V₀/U. In units of m₀c², rest plus kinetic energy is 1 + u outside and 1 + u + uw inside; its square minus 1 is the squared momentum in units of (m₀c)². The refractive index n is the ratio of momentum, or wave number, inside to that outside.

With vacuum wave number k, matching the wave and its derivative at both faces gives the transmitted amplitude T through 1/T = cos nkt − (i/2)(n + 1/n) sin nkt. These relations are premises; the theorems are algebraic identities.
-/

open Real

namespace RefractiveIndexOfAFilmOf

/-- For positive u and w, the ratio n² of the squared momenta inside and outside the film equals 1 + 2δ + β²δ². Here δ = w(1 + u)/(2 + u), and β² = u(2 + u)/(1 + u)² is the squared ratio of the electron's speed in vacuum to c. -/
theorem squared_refractive_index_eq_quadratic_in_delta (u w : ℝ) (hu : 0 < u) (hw : 0 < w) (hne : (1 + u) ^ 2 - 1 ≠ 0) :
    ((1 + u + u * w) ^ 2 - 1) / ((1 + u) ^ 2 - 1) = 1 + 2 * w * (1 + u) / (2 + u) + u * (2 + u) / (1 + u) ^ 2 * (w * (1 + u) / (2 + u)) ^ 2 := by
  field_simp
  ring

/-- For a positive refractive index n, the factor (n + 1/n)/2, which multiplies −i sin nkt in the inverse amplitude 1/T, equals 1 + (n − 1)²/(2n). -/
theorem mean_of_refractive_index_and_reciprocal_eq (n : ℝ) (hn : 0 < n) :
    (n + 1 / n) / 2 = 1 + (n - 1) ^ 2 / (2 * n) := by
  field_simp
  ring

end RefractiveIndexOfAFilmOf
